import Mathlib

/-!
# Two integrands in the quantum depletion of a Bose condensate

A uniform Bose gas at zero temperature has density n, atomic mass m, scattering length a > 0 with √(na³) ≪ 1, and contact coupling g = 4πħ²a/m. Its response follows the linearised Gross–Pitaevskii equation. The variable x = k/√(8πna) is the scaled wave number, and y is the scaled imaginary frequency, with ħω = i·gn·y.

Define L_t = (x² + t)/(y² + x⁴ + 2tx²). The fluctuation–dissipation theorem gives the mode occupation n_k = (1/π)∫₀^∞ (L₁ − L₀) dy. The t-derivative of L_t at t = 0, D = (y² − x⁴)/(y² + x⁴)², integrates to zero over y and may be subtracted. The depleted density is (8πna)^(3/2) J/(2π²), with J = ∫₀^∞ x²n_k dx. Integrating over x first gives J = (√2/4)∫₀^∞ [√y + 1/(2√y) − √(y + 1)] dy. The identities below rewrite these two frequency integrands algebraically.
-/

open Real

namespace TwoIntegrandsInTheQuantumDepletion

/-- For positive scaled wave number x and scaled imaginary frequency y, the subtracted integrand L₁ − L₀ − D of the mode occupation equals 2x²(x⁴ − y²)/[(x⁴ + y²)²(x⁴ + y² + 2x²)]. -/
theorem subtracted_occupation_integrand_as_single_fraction (x y : ℝ) (hx : 0 < x) (hy : 0 < y) :
    (x ^ 2 + 1) / (y ^ 2 + x ^ 4 + 2 * x ^ 2) - x ^ 2 / (y ^ 2 + x ^ 4) - (y ^ 2 - x ^ 4) / (y ^ 2 + x ^ 4) ^ 2 = 2 * x ^ 2 * (x ^ 4 - y ^ 2) / ((x ^ 4 + y ^ 2) ^ 2 * (x ^ 4 + y ^ 2 + 2 * x ^ 2)) := by
  field_simp
  ring

/-- For positive scaled imaginary frequency y, the integrand √y + 1/(2√y) − √(y + 1) of the depletion integral J equals 1/[2√y (√(y + 1) + √y)²]. -/
theorem depletion_frequency_integrand_as_single_fraction (y : ℝ) (hy : 0 < y) :
    √y + 1 / (2 * √y) - √(y + 1) = 1 / (2 * √y * (√(y + 1) + √y) ^ 2) := by
  grind

end TwoIntegrandsInTheQuantumDepletion
